import Mathlib

/-!
# Two steps in testing whether a local potential can give the Hartree–Fock 1s²2s² determinant

Consider a 1s²2s² determinant, as in beryllium, built from a spherical local potential, in atomic units. At a given radius r, ra and rb are the normalized 1s and 2s radial functions u₁ and u₂ (r times the radial orbital), and vx is the local exchange potential. Ya, Yb, Yc are Y₁₁, Y₂₂, Y₁₂, where Yₖₗ(r) = ∫₀^∞ uₖ(r′)uₗ(r′)/max(r,r′) dr′. If the determinant obeyed Brillouin's condition, as the Hartree–Fock determinant does, there would be constants ca, cb, cc with

(Ya + vx + ca)·ra + (Yc + cc)·rb = 0 (1s equation),
(Yc + cc)·ra + (Yb + vx + cb)·rb = 0 (2s equation).

Y₁₂ is determined by the running overlap Q(s) = ∫₀ˢ u₁u₂ dr. In the second theorem, x is the radius and uu is u₁u₂ for the example of hydrogenic functions with unit nuclear charge.
-/

open Real

namespace TwoStepsInTestingWhetherA

/-- The left side of the 2s equation times u₁, minus the left side of the 1s equation times u₂, equals (u₁² − u₂²)(Y₁₂ + cc) + u₁u₂(Y₂₂ − Y₁₁ + cb − ca). The local exchange potential vx cancels. -/
theorem local_exchange_potential_cancels_between_orbital_equations (ra rb Ya Yb Yc ca cb cc vx : ℝ) :
    ra * ((Yc + cc) * ra + (Yb + vx + cb) * rb) - rb * ((Ya + vx + ca) * ra + (Yc + cc) * rb) = (ra ^ 2 - rb ^ 2) * (Yc + cc) + ra * rb * (Yb - Ya + cb - ca) := by
  ring

/-- The derivative of √2·x³·exp(−3x/2)/3 with respect to the radius x equals √2·x²·(1 − x/2)·exp(−3x/2), the product of the hydrogenic 1s and 2s radial functions. -/
theorem antiderivative_of_hydrogenic_1s_2s_product (x uu : ℝ) (euu : uu = √2 * x ^ 2 * (1 - x / 2) * exp ((-3) * x / 2)) :
    deriv (fun x ↦ √2 * x ^ 3 * exp ((-3) * x / 2) / 3) x = uu := by
  subst euu
  have hder : HasDerivAt (fun x ↦ √2 * x ^ 3 * exp ((-3) * x / 2) / 3) _ x :=
    ((((hasDerivAt_id' _).fun_pow 3).const_mul (√2)).fun_mul (((hasDerivAt_id' _).const_mul (-3)).div_const 2).exp).div_const 3
  rw [hder.deriv]
  ring

end TwoStepsInTestingWhetherA
